import Mathlib

/-!
# Dielectric cylinders in an electric field: Maxwell Garnett orientation energy and identities for a graded wall

Parallel cylinders of relative permittivity a fill a volume fraction p of a matrix of relative permittivity b, both linear, isotropic and without free charge, in a mean field E at fixed voltage. For sharp walls, bs is the dipole coefficient, perps the transverse Maxwell Garnett permittivity, and Ds = (1−p)a + (1+p)b; gains is the free energy decrease per volume on turning from transverse to parallel, divided by ε₀E²/2.

With r the distance from the axis in cylinder radii and θ the angle from a transverse field, the potential is proportional to ψ(r)cos θ; etam is η = rε(dψ/dr)/ψ in the matrix, ε being the local permittivity.

A graded wall of width u has a local fraction phs of cylinder material at signed outward distance x from the nominal wall, with ε linear in that fraction. In the reciprocal permittivity identity, p denotes this local fraction.
-/

open Real

namespace DielectricCylindersInAnElectricField

/-- The matrix permittivity b plus the induced dipole contribution 2b·p·bs/(1 − p·bs) equals the transverse Maxwell Garnett permittivity b(1 + p·bs)/(1 − p·bs). -/
theorem transverse_permittivity_from_induced_dipoles (a b p bs perps : ℝ) (ha : 0 < a) (hb : 0 < b) (hp : 0 < p) (hne : 1 - p * bs ≠ 0)
    (ebs : bs = (a - b) / (a + b)) (eperps : perps = b * (1 + p * bs) / (1 - p * bs)) :
    b + 2 * b * p * bs / (1 - p * bs) = perps := by
  subst eperps ebs
  grind

/-- For sharp walls, the parallel permittivity b + p(a − b) exceeds the transverse Maxwell Garnett permittivity by the signed amount p(1 − p)(a − b)²/Ds, the orientation gain in units of ε₀E²/2. -/
theorem parallel_minus_transverse_permittivity (a b p Ds gains bs perps : ℝ) (ha : 0 < a) (hb : 0 < b) (hp : 0 < p) (hne : Ds ≠ 0)
    (hne1 : 1 - p * bs ≠ 0) (eDs : Ds = (1 - p) * a + (1 + p) * b)
    (egains : gains = p * (1 - p) * (a - b) ^ 2 / Ds) (ebs : bs = (a - b) / (a + b))
    (eperps : perps = b * (1 + p * bs) / (1 - p * bs)) :
    b + p * (a - b) - perps = gains := by
  subst eperps ebs egains eDs
  grind

/-- The composition profile phs = 1/(1 + exp(4x/u)) has the derivative −(4/u)·phs·(1 − phs) with respect to x. -/
theorem graded_profile_slope (u x phs : ℝ) (hu : 0 < u) (ephs : phs = 1 / (1 + exp (4 * x / u))) :
    deriv (fun x ↦ 1 / (1 + exp (4 * x / u))) x = (-(4 / u)) * phs * (1 - phs) := by
  subst ephs
  have hder : HasDerivAt (fun x ↦ 1 / (1 + exp (4 * x / u))) _ x :=
    (hasDerivAt_const _ 1).fun_div ((((hasDerivAt_id' _).const_mul 4).div_const u).exp.const_add 1) (by positivity)
  rw [hder.deriv]
  field_simp
  ring

/-- For the exterior radial potential ψ = r − bs/r, the ratio η = r·b·(dψ/dr)/ψ equals b(r² + bs)/(r² − bs). -/
theorem eta_in_matrix (a b r bs etam : ℝ) (ha : 0 < a) (hb : 0 < b) (hr : 0 < r) (hne : r ^ 2 - bs ≠ 0)
    (hne1 : r - bs / r ≠ 0) (ebs : bs = (a - b) / (a + b))
    (eetam : etam = b * (r ^ 2 + bs) / (r ^ 2 - bs)) :
    r * b * deriv (fun r ↦ r - (a - b) / (a + b) / r) r / (r - bs / r) = etam := by
  subst eetam ebs
  have hder : HasDerivAt (fun r ↦ r - (a - b) / (a + b) / r) _ r :=
    (hasDerivAt_id' _).fun_sub ((hasDerivAt_const _ ((a - b) / (a + b))).fun_div (hasDerivAt_id' _) (by positivity))
  rw [hder.deriv]
  field_simp
  ring

/-- At the sharp wall r = 1, with dipole coefficient (a − b)/(a + b), the matrix expression for η equals the cylinder permittivity a. -/
theorem eta_at_sharp_wall_eq_cylinder_permittivity (a b : ℝ) (ha : 0 < a) (hb : 0 < b) (hne : 1 ^ 2 - (a - b) / (a + b) ≠ 0) :
    b * (1 ^ 2 + (a - b) / (a + b)) / (1 ^ 2 - (a - b) / (a + b)) = a := by
  grind

/-- At local fraction p of cylinder material, the reciprocal of the permittivity ε = b + p(a − b) equals the weighted mean of reciprocals p/a + (1 − p)/b minus (a − b)²p(1 − p)/(abε). -/
theorem reciprocal_permittivity_identity (a b p : ℝ) (ha : 0 < a) (hb : 0 < b) (hp : 0 < p) (hne : b + p * (a - b) ≠ 0)
    (hne1 : a * b * (b + p * (a - b)) ≠ 0) :
    1 / (b + p * (a - b)) = p / a + (1 - p) / b - (a - b) ^ 2 * p * (1 - p) / (a * b * (b + p * (a - b))) := by
  field_simp
  ring

/-- At fixed b and volume fraction p, the derivative of the transverse Maxwell Garnett permittivity with respect to the cylinder permittivity a is 4p·b²/Ds². -/
theorem transverse_permittivity_deriv_wrt_cylinder_permittivity (a b p Ds : ℝ) (ha : 0 < a) (hb : 0 < b) (hp : 0 < p)
    (hne : 1 - p * ((a - b) / (a + b)) ≠ 0) (hne1 : Ds ^ 2 ≠ 0)
    (eDs : Ds = (1 - p) * a + (1 + p) * b) :
    deriv (fun a ↦ b * (1 + p * ((a - b) / (a + b))) / (1 - p * ((a - b) / (a + b)))) a = 4 * p * b ^ 2 / Ds ^ 2 := by
  subst eDs
  have hder : HasDerivAt (fun a ↦ b * (1 + p * ((a - b) / (a + b))) / (1 - p * ((a - b) / (a + b)))) _ a :=
    ((((((hasDerivAt_id' _).sub_const b).fun_div ((hasDerivAt_id' _).add_const b) (by positivity)).const_mul p).const_add 1).const_mul b).fun_div (((((hasDerivAt_id' _).sub_const b).fun_div ((hasDerivAt_id' _).add_const b) (by positivity)).const_mul p).const_sub 1) hne
  rw [hder.deriv]
  field_simp
  ring

end DielectricCylindersInAnElectricField
